import Mathlib

/-!
# Round magnetic electron lens: imaging and transverse momentum

An electron of charge −ch (ch > 0) travels near the axis of a static, round magnetic lens.

For imaging, the lens is thin and offsets are taken along one transverse axis of the frame that turns about the lens axis with the rays. A ray leaves an object point at offset w0, a distance la before the lens, and meets the lens at offset uL. The lens changes its slope by −uL/fl, where fl is the focal length. A screen stands a distance lb behind the lens.

For the momentum, x and y are the transverse coordinates in the laboratory, bz is the axial field on the axis, and the vector potential is (bz/2)·(−y, x, 0). The transverse components px and py of the canonical momentum are real numbers here, not operators.
-/

open Real

namespace RoundMagneticElectronLensImagingAnd

/-- If the focal length satisfies 1/fl = 1/la + 1/lb with positive distances la and lb, a ray from the object point at offset w0 reaches the screen at offset −(lb/la)·w0, wherever it meets the lens. -/
theorem screen_offset_independent_of_lens_offset (uL w0 la lb fl : ℝ) (hla : 0 < la) (hlb : 0 < lb) (efl : fl = la * lb / (la + lb)) :
    uL + lb * ((uL - w0) / la - uL / fl) = (-lb) * w0 / la := by
  subst efl
  field_simp
  ring

/-- The square of the transverse kinetic momentum is the sum of the squared transverse canonical momentum, ch·bz times the canonical angular momentum x·py − y·px about the axis, and ch²·bz²/4 times the squared distance from the axis. -/
theorem transverse_kinetic_momentum_sq_expansion (x y bz px py ch : ℝ) :
    (px - ch * bz * y / 2) ^ 2 + (py + ch * bz * x / 2) ^ 2 = px ^ 2 + py ^ 2 + ch * bz * (x * py - y * px) + ch ^ 2 * bz ^ 2 * (x ^ 2 + y ^ 2) / 4 := by
  ring

end RoundMagneticElectronLensImagingAnd
